import Mathlib

/-!
# Sensitivity of the optimum fluorocarbon thickness and peak etch factor to the ion activation length

In directional atomic layer etching, an oxide covered by a uniform fluorocarbon film of thickness d is bombarded with ions. The initial etch rate is modelled as proportional to f(d) = (1 − exp(−d/l))·exp(−d/L), where l > 0 is the saturation length of the fluorine supply and L > 0 is the decay length of ion activation. In the theorems, x = L/l > 0 and log is the natural logarithm.

The factor f peaks at the thickness d* = l·log(1 + x), with value f* = x·(1 + x)^(−1−1/x). At fixed l, the logarithmic sensitivities of these quantities to L are s = ∂log d*/∂log L = x/((1 + x)·log(1 + x)) and p = ∂log f*/∂log L = log(1 + x)/x. Taking these expressions as given, the theorems compute the derivatives of 1/s and p with respect to x.
-/

open Real

namespace SensitivityOfTheOptimumFluorocarbonThickness

/-- For x > 0, the reciprocal sensitivity of the optimum thickness, 1/s = (1 + x)·log(1 + x)/x, has derivative (x − log(1 + x))/x² with respect to the length ratio x. -/
theorem deriv_reciprocal_thickness_sensitivity (x : ℝ) (hx : 0 < x) :
    deriv (fun x ↦ (1 + x) * log (1 + x) / x) x = (x - log (1 + x)) / x ^ 2 := by
  have hder : HasDerivAt (fun x ↦ (1 + x) * log (1 + x) / x) _ x :=
    (((hasDerivAt_id' _).const_add 1).fun_mul (((hasDerivAt_id' _).const_add 1).log (by positivity))).fun_div (hasDerivAt_id' _) (by positivity)
  rw [hder.deriv]
  field_simp
  ring

/-- For x > 0, the sensitivity of the peak value, p = log(1 + x)/x, has derivative (x/(1 + x) − log(1 + x))/x² with respect to the length ratio x. -/
theorem deriv_peak_sensitivity (x : ℝ) (hx : 0 < x) :
    deriv (fun x ↦ log (1 + x) / x) x = (x / (1 + x) - log (1 + x)) / x ^ 2 := by
  have hder : HasDerivAt (fun x ↦ log (1 + x) / x) _ x :=
    (((hasDerivAt_id' _).const_add 1).log (by positivity)).fun_div (hasDerivAt_id' _) (by positivity)
  rw [hder.deriv]
  ring

end SensitivityOfTheOptimumFluorocarbonThickness
